import Mathlib

/-!
# Interference flux of light reflected inside an absorbing medium

A monochromatic plane wave (time factor e^(−iωt), vacuum wavenumber qs) travels along +z in an absorbing medium of refractive index a1 + i·b1, filling z < 0. At z = 0 it meets, at normal incidence, a second medium whose index has real part a2. Both media are homogeneous, isotropic, linear and non-magnetic. The electric-field reflection coefficient is r = u + iv.

In units of the flux of the incident wave alone at z = 0, the total mean energy flux in the first medium is

s(z) = exp(−2·qs·b1·z) − |r|²·exp(2·qs·b1·z) + J(z),

where J(z) = 2(b1/a1)·Im(r·exp(−2i·qs·a1·z)) is the interference flux. Qg is the absorbed power per unit volume, divided by the same incident flux. Reflectance and transmittance satisfy R + T = 1 + C, with C = J(0). The expressions for s, J, Qg and C are taken as given.
-/

open Real

namespace InterferenceFluxOfLightReflectedInside

/-- With the extinction coefficient of the second medium set to zero, the expression for the correction C in terms of the optical constants reduces to 4·b1²·a2 / (a1·((a1 + a2)² + b1²)). -/
theorem interference_correction_for_transparent_second_medium (a1 b1 a2 : ℝ) (ha1 : 0 < a1) (hb1 : 0 < b1) (ha2 : 0 < a2)
    (hne : a1 * ((a1 + a2) ^ 2 + (b1 + 0) ^ 2) ≠ 0) :
    4 * b1 * (b1 * a2 - a1 * 0) / (a1 * ((a1 + a2) ^ 2 + (b1 + 0) ^ 2)) = 4 * b1 ^ 2 * a2 / (a1 * ((a1 + a2) ^ 2 + b1 ^ 2)) := by
  ring

/-- In the absorbing incident medium, the derivative of the total flux s with respect to z equals −Qg, where Qg is the sum of the absorption of the incident wave alone, that of the reflected wave alone, and their cross term. -/
theorem flux_derivative_eq_neg_absorbed_power (a1 b1 qs z u v Qg : ℝ) (ha1 : 0 < a1) (hb1 : 0 < b1) (hqs : 0 < qs)
    (eQg : Qg = 2 * qs * b1 * (exp ((-2) * qs * b1 * z) + (u ^ 2 + v ^ 2) * exp (2 * qs * b1 * z) + 2 * (u * cos (2 * qs * a1 * z) + v * sin (2 * qs * a1 * z)))) :
    deriv (fun z ↦ exp ((-2) * qs * b1 * z) - (u ^ 2 + v ^ 2) * exp (2 * qs * b1 * z) + 2 * (b1 / a1) * (v * cos (2 * qs * a1 * z) - u * sin (2 * qs * a1 * z))) z = -Qg := by
  subst eQg
  have hder : HasDerivAt (fun z ↦ exp ((-2) * qs * b1 * z) - (u ^ 2 + v ^ 2) * exp (2 * qs * b1 * z) + 2 * (b1 / a1) * (v * cos (2 * qs * a1 * z) - u * sin (2 * qs * a1 * z))) _ z :=
    (((hasDerivAt_id' _).const_mul ((-2) * qs * b1)).exp.fun_sub (((hasDerivAt_id' _).const_mul (2 * qs * b1)).exp.const_mul (u ^ 2 + v ^ 2))).fun_add (((((hasDerivAt_id' _).const_mul (2 * qs * a1)).cos.const_mul v).fun_sub (((hasDerivAt_id' _).const_mul (2 * qs * a1)).sin.const_mul u)).const_mul (2 * (b1 / a1)))
  rw [hder.deriv]
  field_simp
  ring

/-- Minus the derivative of the interference flux J with respect to z equals 4·qs·b1·Re(r·exp(−2i·qs·a1·z)), the cross term of the absorbed power density. -/
theorem neg_interference_flux_derivative_eq_absorption_cross_term (a1 b1 qs z u v : ℝ) (ha1 : 0 < a1) (hb1 : 0 < b1) (hqs : 0 < qs) :
    -deriv (fun z ↦ 2 * (b1 / a1) * (v * cos (2 * qs * a1 * z) - u * sin (2 * qs * a1 * z))) z = 4 * qs * b1 * (u * cos (2 * qs * a1 * z) + v * sin (2 * qs * a1 * z)) := by
  have hder : HasDerivAt (fun z ↦ 2 * (b1 / a1) * (v * cos (2 * qs * a1 * z) - u * sin (2 * qs * a1 * z))) _ z :=
    ((((hasDerivAt_id' _).const_mul (2 * qs * a1)).cos.const_mul v).fun_sub (((hasDerivAt_id' _).const_mul (2 * qs * a1)).sin.const_mul u)).const_mul (2 * (b1 / a1))
  rw [hder.deriv]
  field_simp
  ring

end InterferenceFluxOfLightReflectedInside
